import Mathlib

/-!
# Molecular optomechanics: anti-Stokes power dependence and instability threshold

A Raman-active vibration (frequency Om, energy decay rate gm, thermal population nt) couples weakly, with single-photon coupling constant Gs, to a laser-driven plasmonic cavity mode (energy decay rate k, mean photon number n). Frequencies are angular; Dl is the laser frequency minus the cavity frequency.

Perturbation theory with independent memoryless baths gives the Stokes and anti-Stokes rate coefficients Γ± = Gs²·n·k/L±, with L± = (Dl∓Om)²+k²/4. At laser power p and fixed detuning, Γ₊ = cA·p and Γ₋ = cB·p. The stationary vibrational population is (gm·nt+Γ₊)/(gm+Γ₋−Γ₊), provided the denominator is positive; multiplied by Γ₋, it gives the emitted anti-Stokes photon flux.

The power scales are p1 = gm·nt/cA, where optical pumping equals thermal excitation, and p2 = gm/(cA−cB). For Dl > 0, instability begins when Γ₊−Γ₋ = gm, at power p2. The theorems take these formulas as given.
-/

open Real

namespace MolecularOptomechanicsAntiStokesPowerDependence

/-- At zero laser power, the derivative of the emitted anti-Stokes flux with respect to the power is cB·nt, the anti-Stokes rate coefficient per unit power times the thermal population. -/
theorem anti_stokes_flux_slope_at_zero_power (gm nt cA cB : ℝ) (hgm : 0 < gm) (hnt : 0 < nt) (hcA : 0 < cA) (hcB : 0 < cB)
    (hne : gm - (cA - cB) * 0 ≠ 0) :
    deriv (fun p ↦ cB * p * (gm * nt + cA * p) / (gm - (cA - cB) * p)) 0 = cB * nt := by
  have hder : HasDerivAt (fun p ↦ cB * p * (gm * nt + cA * p) / (gm - (cA - cB) * p)) _ 0 :=
    (((hasDerivAt_id' _).const_mul cB).fun_mul (((hasDerivAt_id' _).const_mul cA).const_add (gm * nt))).fun_div (((hasDerivAt_id' _).const_mul (cA - cB)).const_sub gm) (by positivity)
  rw [hder.deriv]
  grind

/-- Up to a constant factor, the anti-Stokes flux is F(p) = p(p + p1)/(1 − p/p2). For positive p, p1 and p2 with p ≠ p2, the logarithmic slope p·F′(p)/F(p) of this expression is 1 + p/(p + p1) + p/(p2 − p). -/
theorem anti_stokes_flux_logarithmic_slope (p p1 p2 : ℝ) (hp : 0 < p) (hp1 : 0 < p1) (hp2 : 0 < p2)
    (hne : p * (p + p1) / (1 - p / p2) ≠ 0) (hne1 : 1 - p / p2 ≠ 0) (hne2 : p2 - p ≠ 0) :
    p * deriv (fun p ↦ p * (p + p1) / (1 - p / p2)) p / (p * (p + p1) / (1 - p / p2)) = 1 + p / (p + p1) + p / (p2 - p) := by
  have hder : HasDerivAt (fun p ↦ p * (p + p1) / (1 - p / p2)) _ p :=
    ((hasDerivAt_id' _).fun_mul ((hasDerivAt_id' _).add_const p1)).fun_div (((hasDerivAt_id' _).div_const p2).const_sub 1) hne1
  rw [hder.deriv]
  field_simp
  ring

/-- The Stokes rate coefficient minus the anti-Stokes one, with the common factor Gs²·n removed, is k/L₊ − k/L₋ = 4·k·Dl·Om/(L₊·L₋). -/
theorem stokes_minus_anti_stokes_rate (k Om Dl : ℝ) (hk : 0 < k) (hOm : 0 < Om) (hne : (Dl - Om) ^ 2 + k ^ 2 / 4 ≠ 0)
    (hne1 : (Dl + Om) ^ 2 + k ^ 2 / 4 ≠ 0)
    (hne2 : ((Dl - Om) ^ 2 + k ^ 2 / 4) * ((Dl + Om) ^ 2 + k ^ 2 / 4) ≠ 0) :
    k / ((Dl - Om) ^ 2 + k ^ 2 / 4) - k / ((Dl + Om) ^ 2 + k ^ 2 / 4) = 4 * k * Dl * Om / (((Dl - Om) ^ 2 + k ^ 2 / 4) * ((Dl + Om) ^ 2 + k ^ 2 / 4)) := by
  field_simp
  ring

/-- At the detuning Dl = Om, where the Stokes photon is resonant with the cavity, the threshold photon number gm·L₊·L₋/(4·Gs²·k·Dl·Om) equals (gm·k/(4·Gs²))·(1 + k²/(16·Om²)). -/
theorem threshold_photon_number_at_stokes_resonance (k Om Gs gm : ℝ) (hk : 0 < k) (hOm : 0 < Om) (hGs : 0 < Gs) (hgm : 0 < gm) :
    gm * ((Om - Om) ^ 2 + k ^ 2 / 4) * ((Om + Om) ^ 2 + k ^ 2 / 4) / (4 * Gs ^ 2 * k * Om * Om) = gm * k / (4 * Gs ^ 2) * (1 + k ^ 2 / (16 * Om ^ 2)) := by
  field_simp
  ring

end MolecularOptomechanicsAntiStokesPowerDependence
